import Mathlib

/-!
# Spurious field and energy of a dipolar slab in a periodic cell

A neutral slab with normal dipole p per cell of area A is repeated with period L. In SI units, with vacuum permittivity ep, a periodic potential adds the spurious field p/(ep·A·L) and dipole energy −p²/(2·ep·A·L) relative to the isolated slab at fixed charge. Lateral energy terms are left aside.

For adsorption on one face of an initially nonpolar slab, nus counts adsorbates per area, each with fixed normal dipole mus.

In a conducting slab, charge moves between faces a distance ws apart, and y = L − ws. With p0 the isolated slab's equilibrium dipole, the periodic energy measured from the isolated minimum is W(p) = (p − p0)²/(2·ep·A·ws) − p²/(2·ep·A·(ws + y)), a capacitor term plus the dipole energy. Its minimising dipole, pst = p0·(ws + y)/y, is taken as given. All parameters are positive.
-/

open Real

namespace SpuriousFieldAndEnergyOfA

/-- For nus·A adsorbates with total dipole nus·A·mus, the spurious dipole energy per adsorbate is −nus·mus²/(2·ep·L). At fixed coverage it does not depend on the cell area. -/
theorem dipole_energy_per_adsorbate (L A ep nus mus : ℝ) (hL : 0 < L) (hA : 0 < A) (hep : 0 < ep) (hnus : 0 < nus)
    (hmus : 0 < mus) :
    (-(nus * A * mus) ^ 2) / (2 * ep * A * L) / (nus * A) = (-nus) * mus ^ 2 / (2 * ep * L) := by
  field_simp

/-- For the conducting slab with dipole pst in a cell of length ws + y, the spurious field equals p0/(ep·A·y). -/
theorem conducting_slab_spurious_field (y A ep p0 ws pst : ℝ) (hy : 0 < y) (hA : 0 < A) (hep : 0 < ep) (hp0 : 0 < p0)
    (hws : 0 < ws) (epst : pst = p0 * (ws + y) / y) :
    pst / (ep * A * (ws + y)) = p0 / (ep * A * y) := by
  subst epst
  field_simp

/-- At the dipole pst, the capacitor term and the dipole energy of the conducting slab add up to W(pst) = −p0²/(2·ep·A·y). -/
theorem conducting_slab_energy_shift (y A ep p0 ws pst : ℝ) (hy : 0 < y) (hA : 0 < A) (hep : 0 < ep) (hp0 : 0 < p0)
    (hws : 0 < ws) (epst : pst = p0 * (ws + y) / y) :
    (pst - p0) ^ 2 / (2 * ep * A * ws) - pst ^ 2 / (2 * ep * A * (ws + y)) = (-p0 ^ 2) / (2 * ep * A * y) := by
  subst epst
  field_simp
  ring

/-- At the dipole pst, the capacitor term, which is what remains of W(pst) once the dipole energy is removed, equals p0²·ws/(2·ep·A·y²). -/
theorem conducting_slab_residual_energy_after_dipole_correction (y A ep p0 ws pst : ℝ) (hy : 0 < y) (hA : 0 < A) (hep : 0 < ep) (hp0 : 0 < p0)
    (hws : 0 < ws) (epst : pst = p0 * (ws + y) / y) :
    (pst - p0) ^ 2 / (2 * ep * A * ws) = p0 ^ 2 * ws / (2 * ep * A * y ^ 2) := by
  subst epst
  field_simp
  ring

end SpuriousFieldAndEnergyOfA
